import Mathlib

/-!
# Gas absorption by falling drops in a countercurrent spray tower

Drops of uniform diameter D fall through gas that rises in plug flow at speed U < V, where V is the drops' terminal slip speed relative to the gas. Relative to the wall the drops fall at V − U. They fill only a small fraction of the volume, are at terminal slip from the top, and neither merge nor reach the wall. The gas film controls absorption, and the absorbed gas has zero concentration at the drop surface. Over the height H, the number of transfer units, −ln(outlet/inlet gas concentration), is then Nf = 6·kk·q·H/(D·U·(V − U)). Here kk is the gas-film coefficient for a concentration driving force (a speed), and q is the liquid volume flux per tower cross-section. Where the liquid flux is raised in proportion to the gas speed, r is the constant ratio q/U.
-/

open Real

namespace GasAbsorptionByFallingDropsIn

/-- At fixed liquid flux, the derivative of the number of transfer units with respect to gas speed, divided by that number, is −1/U + 1/(V − U). -/
theorem log_deriv_transfer_units_wrt_gas_speed (U V D H q kk Nf : ℝ) (hU : 0 < U) (hV : 0 < V) (hD : 0 < D) (hH : 0 < H) (hq : 0 < q)
    (hkk : 0 < kk) (hne : D * U * (V - U) ≠ 0) (hne1 : Nf ≠ 0) (hne2 : V - U ≠ 0)
    (eNf : Nf = 6 * kk * q * H / (D * U * (V - U))) :
    deriv (fun U ↦ 6 * kk * q * H / (D * U * (V - U))) U / Nf = (-1) / U + 1 / (V - U) := by
  subst eNf
  have hder : HasDerivAt (fun U ↦ 6 * kk * q * H / (D * U * (V - U))) _ U :=
    (hasDerivAt_const _ (6 * kk * q * H)).fun_div (((hasDerivAt_id' _).const_mul D).fun_mul ((hasDerivAt_id' _).const_sub V)) hne
  rw [hder.deriv]
  field_simp
  ring

/-- The product of the gas speed and the drops' speed relative to the wall equals V²/4 minus the square of the gas speed's deviation from V/2. -/
theorem gas_speed_mul_drop_speed_eq_complete_square (U V : ℝ) (hU : 0 < U) (hV : 0 < V) :
    U * (V - U) = V ^ 2 / 4 - (U - V / 2) ^ 2 := by
  ring

/-- When the gas rises at half the terminal slip speed, the number of transfer units is 24·kk·q·H/(D·V²). -/
theorem transfer_units_at_half_slip_speed (V D H q kk : ℝ) (hV : 0 < V) (hD : 0 < D) (hH : 0 < H) (hq : 0 < q) (hkk : 0 < kk)
    (hne : D * (V / 2) * (V - V / 2) ≠ 0) :
    6 * kk * q * H / (D * (V / 2) * (V - V / 2)) = 24 * kk * q * H / (D * V ^ 2) := by
  ring

/-- With the liquid flux kept at r times the gas speed, the derivative of the number of transfer units with respect to gas speed is 6·kk·r·H/(D·(V − U)²). -/
theorem deriv_transfer_units_at_constant_liquid_gas_ratio (U V D H kk r : ℝ) (hU : 0 < U) (hV : 0 < V) (hD : 0 < D) (hH : 0 < H) (hkk : 0 < kk)
    (hr : 0 < r) (hne : D * (V - U) ≠ 0) (hne1 : D * (V - U) ^ 2 ≠ 0) :
    deriv (fun U ↦ 6 * kk * r * H / (D * (V - U))) U = 6 * kk * r * H / (D * (V - U) ^ 2) := by
  have hder : HasDerivAt (fun U ↦ 6 * kk * r * H / (D * (V - U))) _ U :=
    (hasDerivAt_const _ (6 * kk * r * H)).fun_div (((hasDerivAt_id' _).const_sub V).const_mul D) hne
  rw [hder.deriv]
  field_simp
  ring

end GasAbsorptionByFallingDropsIn
